import Mathlib

/-!
# Low-bias conductance and saturation current of a square-law MOSFET channel

Consider a long n-channel MOSFET in steady state, with constant mobility m, constant threshold voltage, oxide capacitance per unit area Cx, channel length Lc and total channel width Wc. The overdrive Vo is the gate voltage minus the threshold voltage, and v is the voltage across the channel alone. The square-law current, taken as given, is (Wc·m·Cx/Lc)·(Vo·v − v²/2) for 0 ≤ v ≤ Vo; for larger v it keeps the saturation value reached at v = Vo. The low-bias channel resistance is the inverse slope of this current at v = 0. For active area A, the cell parameter is k = Wc·m·Cx/(A·Lc). The specific channel resistance (resistance times A) is then 1/(k·Vo), and the saturation current density (saturation current divided by A) is k·Vo²/2, both at the same gate voltage and temperature. All parameters are positive.
-/

open Real

namespace LowBiasConductanceAndSaturationCurrent

/-- The derivative of the square-law current with respect to the channel voltage v at v = 0, the low-bias channel conductance, equals Wc·m·Cx·Vo/Lc. -/
theorem low_bias_channel_conductance (Vo m Cx Lc Wc : ℝ) (hVo : 0 < Vo) (hm : 0 < m) (hCx : 0 < Cx) (hLc : 0 < Lc)
    (hWc : 0 < Wc) :
    deriv (fun v ↦ Wc * m * Cx / Lc * (Vo * v - v ^ 2 / 2)) 0 = Wc * m * Cx * Vo / Lc := by
  have hder : HasDerivAt (fun v ↦ Wc * m * Cx / Lc * (Vo * v - v ^ 2 / 2)) _ 0 :=
    (((hasDerivAt_id' _).const_mul Vo).fun_sub (((hasDerivAt_id' _).fun_pow 2).div_const 2)).const_mul (Wc * m * Cx / Lc)
  rw [hder.deriv]
  ring

/-- The saturation current density k·Vo²/2 equals 1/(2·k·R²), where R = 1/(k·Vo) is the specific channel resistance. -/
theorem saturation_current_density_in_terms_of_specific_channel_resistance (Vo k : ℝ) (hVo : 0 < Vo) (hk : 0 < k) :
    k * Vo ^ 2 / 2 = 1 / (2 * k * (1 / (k * Vo)) ^ 2) := by
  field_simp

end LowBiasConductanceAndSaturationCurrent
